import Mathlib

/-!
# Step statistics of silicon columns during oxidation

Oxidation moves a flat silicon face inward. The face is divided into columns, and each column recedes in steps of one atomic plane. Two models are considered.

In the first, every column steps independently at the same constant rate r, whatever its past. Here x = rt is the mean number of steps per column after time t, and the probability that a column has made exactly n steps is xⁿe⁻ˣ/n!.

In the second, no column may start a new layer until all columns have completed the present one. Here f is the fraction of columns that have made m + 1 steps, while the remaining fraction 1 − f has made m steps. The mean number of steps is then m + f.
-/

open Real

namespace StepStatisticsOfSiliconColumnsDuring

/-- For independent steps at a constant rate, the derivative of the probability of exactly three steps with respect to the mean number of steps x is the probability of two steps minus that of three. -/
theorem deriv_prob_three_steps_eq_prob_two_sub_prob_three (x : ℝ) (hx : 0 < x) :
    deriv (fun x ↦ x ^ 3 * exp (-x) / 6) x = x ^ 2 * exp (-x) / 2 - x ^ 3 * exp (-x) / 6 := by
  have hder : HasDerivAt (fun x ↦ x ^ 3 * exp (-x) / 6) _ x :=
    (((hasDerivAt_id' _).fun_pow 3).fun_mul (hasDerivAt_id' _).fun_neg.exp).div_const 6
  rw [hder.deriv]
  ring

/-- When a fraction f of the columns is one step ahead of the rest, the variance of the number of steps, (1 − f)f² + f(1 − f)², equals f(1 − f). -/
theorem layer_order_step_variance (f : ℝ) (hf : 0 < f) :
    (1 - f) * f ^ 2 + f * (1 - f) ^ 2 = f * (1 - f) := by
  ring

end StepStatisticsOfSiliconColumnsDuring
